import Mathlib

/-!
# Net flux of a precursor to a reactive surface

TiCl₄, dilute in argon, reaches a flat surface, where part of the impinging molecules react. The density of the precursor at the surface is cs, its mean molecular speed is v1, and Jn is its net flux towards the surface. The impinging flux is cs·v1/4 + Jn/2, and b is the fraction of it that reacts. The premises are that b, v1 and cs are positive, that 4·(1 − b/2) is not zero, and that Jn = cs·v1·b / (4·(1 − b/2)). The second theorem also lists Jn ≠ 0 as a premise.
-/

open Real

namespace NetFluxOfAPrecursorTo

/-- With the given expression for the net flux Jn, the reacting fraction b of the impinging flux cs·v1/4 + Jn/2 is equal to Jn. -/
theorem reacting_flux_eq_net_flux (b v1 cs Jn : ℝ) (hb : 0 < b) (hv1 : 0 < v1) (hcs : 0 < cs) (hne : 4 * (1 - b / 2) ≠ 0)
    (eJn : Jn = cs * v1 * b / (4 * (1 - b / 2))) :
    b * (cs * v1 / 4 + Jn / 2) = Jn := by
  subst eJn
  grind

/-- The ratio of the precursor density at the surface to the net flux is 4/(b·v1) − 2/v1. -/
theorem surface_density_div_net_flux (b v1 cs Jn : ℝ) (hb : 0 < b) (hv1 : 0 < v1) (hcs : 0 < cs) (hne : 4 * (1 - b / 2) ≠ 0)
    (hne1 : Jn ≠ 0) (eJn : Jn = cs * v1 * b / (4 * (1 - b / 2))) :
    cs / Jn = 4 / (b * v1) - 2 / v1 := by
  subst eJn
  field_simp
  ring

end NetFluxOfAPrecursorTo
